import Mathlib

/-!
# Dipole–dipole energy transfer in Nd-doped YAG: decay fit and overlap prefactor

In Nd-doped YAG, excited ions transfer energy to static, randomly placed unexcited ions at distance R, at the dipole–dipole rate C/R⁶. The logarithm of the ratio of dilute-crystal to doped-crystal intensity, each divided by its value at time zero, is then proportional to the square root of time. Y1 and Y2 are the values of this logarithm at the times p and q, and K is the trial coefficient of the square root of time.

For weak coupling, the golden rule gives C as a prefactor times the integral of emission cross-section times absorption cross-section over vacuum wavelength. The orientation factor κ² is replaced by its isotropic average 2/3, and local-field factors are omitted. Here hb is the reduced Planck constant, e0 the vacuum permittivity, nn the refractive index and cc the speed of light in vacuum.
-/

open Real

namespace DipoleDipoleEnergyTransferInNd

/-- For two readings fitted with equal weights by K times the square root of time, the sum of squared residuals has zero derivative with respect to K at K = (Y1·√p + Y2·√q)/(p + q). -/
theorem sum_of_squares_stationary_at_fitted_coefficient (p q Y1 Y2 : ℝ) (hp : 0 < p) (hq : 0 < q) (hY1 : 0 < Y1) (hY2 : 0 < Y2) :
    deriv (fun K ↦ (Y1 - K * √p) ^ 2 + (Y2 - K * √q) ^ 2) ((Y1 * √p + Y2 * √q) / (p + q)) = 0 := by
  have hder : HasDerivAt (fun K ↦ (Y1 - K * √p) ^ 2 + (Y2 - K * √q) ^ 2) _ ((Y1 * √p + Y2 * √q) / (p + q)) :=
    ((((hasDerivAt_id' _).mul_const (√p)).const_sub Y1).fun_pow 2).fun_add ((((hasDerivAt_id' _).mul_const (√q)).const_sub Y2).fun_pow 2)
  rw [hder.deriv]
  grind

/-- The constant factors from the golden rule, the orientation average 2/3, the two cross-sections and the change from angular frequency to wavelength combine to 3·cc/(8π⁴·nn²). -/
theorem golden_rule_prefactor_eq_overlap_prefactor (hb e0 nn cc : ℝ) (hhb : 0 < hb) (he0 : 0 < e0) (hnn : 0 < nn) (hcc : 0 < cc) :
    2 * π / hb ^ 2 * (2 / 3) / (4 * π * e0 * nn ^ 2) ^ 2 * (3 * nn * e0 * hb * cc / π) ^ 2 / (2 * π * cc) = 3 * cc / (8 * π ^ 4 * nn ^ 2) := by
  field_simp
  ring

end DipoleDipoleEnergyTransferInNd
